import Mathlib

/-!
# Algebraic steps in the Barker–Glover recoil formula at order (Zα)⁴

Two point Dirac particles, of masses m and M (the nucleus) and charges −e and Ze, interact by one-photon exchange. The Breit corrections, averaged over nuclear spin, are treated in first-order perturbation theory. With reduced mass μ and ħ = c = 1, shifts are in units of μ(Zα)⁴ and lengths in 1/(μZα).

The quantum numbers are n (principal), l (orbital) and j (total); k = j + 1/2. The Dirac number κ is −(l+1) for j = l + 1/2 and l for j = l − 1/2. The mass ratios are y = μ/M, 1 − y = μ/m and et = μ/(m+M). In Coulomb states ψ, with the particle's Pauli matrices σ, AA = ⟨1/r²⟩, DD = π|ψ(0)|² and BB = −⟨σ·L/r³⟩/2, which is 1/(n³κ(2l+1)) for l ≥ 1 and zero for l = 0. The Barker–Glover term is y²·BB/2. All variables are treated as real.
-/

open Real

namespace AlgebraicStepsInTheBarkerGlover

/-- For l > 0 and j = l + 1/2, where κ = −(l+1), the difference 1/(j + 1/2) − 1/(l + 1/2) equals 1/(κ(2l+1)). -/
theorem reciprocal_difference_for_j_eq_l_plus_half (l : ℝ) (hl : 0 < l) :
    1 / (l + 1) - 1 / (l + 1 / 2) = (-1) / ((l + 1) * (2 * l + 1)) := by
  field_simp
  ring

/-- For l > 0 and j = l − 1/2, where κ = l, the difference 1/(j + 1/2) − 1/(l + 1/2) equals 1/(κ(2l+1)). -/
theorem reciprocal_difference_for_j_eq_l_minus_half (l : ℝ) (hl : 0 < l) :
    1 / l - 1 / (l + 1 / 2) = 1 / (l * (2 * l + 1)) := by
  field_simp
  ring

/-- With et = y(1 − y), the expressions for the kinetic, Darwin, orbit–orbit and spin–orbit shifts, in this order, add up to 3/(8n⁴) − (AA + BB − DD)/2, plus the Barker–Glover term y²·BB/2, plus the recoil term −et/(8n⁴). -/
theorem sum_of_breit_corrections_sorted_by_mass_factor (AA BB DD n y et : ℝ) (hn : 0 < n) (hy : 0 < y) (eet : et = y * (1 - y)) :
    (-((1 - y) ^ 3 + y ^ 3)) * (4 * AA - 3 / n ^ 4) / 8 + ((1 - y) ^ 2 + y ^ 2) * DD / 2 - et * (3 * AA - 2 / n ^ 4 - 2 * DD) / 2 - ((1 - y) ^ 2 + 2 * et) * BB / 2 = 3 / (8 * n ^ 4) - (AA + BB - DD) / 2 + y ^ 2 * BB / 2 - et / (8 * n ^ 4) := by
  subst eet
  ring

/-- At fixed j = k − 1/2, with k > 0 and k ≠ 1/2, the factor 1/(κ(2l+1)) for l = j + 1/2 (κ = k) minus that for l = j − 1/2 (κ = −k) equals 1/(j(j+1)). -/
theorem barker_glover_factor_difference_at_equal_j (k : ℝ) (hk : 0 < k) (hne : k * (2 * k - 1) ≠ 0) (hne1 : (k - 1 / 2) * (k + 1 / 2) ≠ 0) :
    1 / (k * (2 * k + 1)) + 1 / (k * (2 * k - 1)) = 1 / ((k - 1 / 2) * (k + 1 / 2)) := by
  grind

/-- At fixed n and l > 0, the spin–orbit shift −(1 − y²)/(2n³κ(2l+1)) for j = l + 1/2 minus that for j = l − 1/2 equals (1 − y²)/(2n³l(l+1)). -/
theorem spin_orbit_fine_structure_interval (n l y : ℝ) (hn : 0 < n) (hl : 0 < l) (hy : 0 < y) :
    (-(1 - y ^ 2)) * ((-1) / (l + 1) - 1 / l) / (2 * n ^ 3 * (2 * l + 1)) = (1 - y ^ 2) / (2 * n ^ 3 * l * (l + 1)) := by
  field_simp
  ring

end AlgebraicStepsInTheBarkerGlover
